import Mathlib

/-!
# Linearising the inversion charge of an n-channel transistor

An n-channel transistor has a uniformly doped p-type bulk, with a thin electron sheet above a fully depleted layer. In the gradual-channel approximation, Gauss's law gives the electron charge magnitude per area as |Qᵢ| = C_ox(U − w − g√w). Here C_ox is the oxide capacitance per area, U the gate voltage minus the flat-band voltage, and w the surface potential measured from the bulk. The body factor is g = √(2εₛeN_A)/C_ox, with silicon permittivity εₛ, elementary charge e and acceptor density N_A.

The symbol r has two meanings. In the first theorem it is U. In the second it is the pinch-off surface potential, at which |Qᵢ| vanishes, so that U = r + g√r and the slope factor is n = 1 + g/(2√r). In both theorems r, w and g are positive.
-/

open Real

namespace LinearisingTheInversionChargeOfAn

/-- At fixed gate voltage above flat band r, the derivative of |Qᵢ|/C_ox = r − w − g√w with respect to the surface potential w is −(1 + g/(2√w)). -/
theorem inversion_charge_derivative_wrt_surface_potential (r w g : ℝ) (hr : 0 < r) (hw : 0 < w) (hg : 0 < g) :
    deriv (fun w ↦ r - w - g * √w) w = -(1 + g / (2 * √w)) := by
  have hder : HasDerivAt (fun w ↦ r - w - g * √w) _ w :=
    ((hasDerivAt_id' _).const_sub r).fun_sub (((hasDerivAt_id' _).sqrt (by positivity)).const_mul g)
  rw [hder.deriv]
  ring

/-- With r the pinch-off surface potential, |Qᵢ|/C_ox = r + g√r − w − g√w minus its linearisation at pinch-off, (1 + g/(2√r))(r − w), equals g(√r − √w)²/(2√r). -/
theorem inversion_charge_linearisation_remainder (r w g : ℝ) (hr : 0 < r) (hw : 0 < w) (hg : 0 < g) :
    r + g * √r - w - g * √w - (1 + g / (2 * √r)) * (r - w) = g * (√r - √w) ^ 2 / (2 * √r) := by
  grind

end LinearisingTheInversionChargeOfAn
